import Mathlib

/-!
# Lattice expansion of an InAlAs film with arsenic antisites

A cubic InAlAs film on InP(001) contains independent arsenic antisites of number density Ns, giving the free crystal the linear strain bs·Ns. Its elastic constants are A = C₁₁ and B = C₁₂. A, B, bs and Ns are taken positive. The normal strains e1, e2, e3 along [100], [010] and the film normal [001] are measured from the free, defect-free crystal. Each antisite adds the energy −(A+2B)·bs·(e1+e2+e3).

With a traction-free surface, the perpendicular lattice parameter is a⊥ = Ks·af−(Ks−1)·a∥, where Ks = 1+2B/A and af is the free lattice parameter with antisites. The in-plane parameter is a∥ = asub+rho·(af−asub), with asub the substrate's lattice parameter and rho the degree of relaxation.

For the 004 X-ray reflection, th is the substrate's Bragg angle and d the film's Bragg angle minus th, in radians. Bragg's law gives a⊥/asub = sin(th)/sin(th+d).
-/

open Real

namespace LatticeExpansionOfAnInalasFilm

/-- The derivative with respect to e3 of the energy density of the normal strains, antisite term included, is the normal stress A·(e3 − bs·Ns) + B·(e1 − bs·Ns) + B·(e2 − bs·Ns). -/
theorem normal_stress_from_energy_density (A B bs Ns e1 e2 e3 : ℝ) (hA : 0 < A) (hB : 0 < B) (hbs : 0 < bs) (hNs : 0 < Ns) :
    deriv (fun e3 ↦ A * (e1 ^ 2 + e2 ^ 2 + e3 ^ 2) / 2 + B * (e1 * e2 + e2 * e3 + e3 * e1) - Ns * (A + 2 * B) * bs * (e1 + e2 + e3)) e3 = A * (e3 - bs * Ns) + B * (e1 - bs * Ns) + B * (e2 - bs * Ns) := by
  have hder : HasDerivAt (fun e3 ↦ A * (e1 ^ 2 + e2 ^ 2 + e3 ^ 2) / 2 + B * (e1 * e2 + e2 * e3 + e3 * e1) - Ns * (A + 2 * B) * bs * (e1 + e2 + e3)) _ e3 :=
    ((((((hasDerivAt_id' _).fun_pow 2).const_add (e1 ^ 2 + e2 ^ 2)).const_mul A).div_const 2).fun_add (((((hasDerivAt_id' _).const_mul e2).const_add (e1 * e2)).fun_add ((hasDerivAt_id' _).mul_const e1)).const_mul B)).fun_sub (((hasDerivAt_id' _).const_add (e1 + e2)).const_mul (Ns * (A + 2 * B) * bs))
  rw [hder.deriv]
  ring

/-- The biaxial modulus A + B − 2B²/A equals (A − B)(A + 2B)/A. -/
theorem biaxial_modulus_factorization (A B : ℝ) (hA : 0 < A) (hB : 0 < B) :
    A + B - 2 * B ^ 2 / A = (A - B) * (A + 2 * B) / A := by
  field_simp
  ring

/-- The ratio sin(th)/sin(th + d), which gives a⊥/asub, has derivative −cot(th) with respect to the peak separation d at d = 0. -/
theorem bragg_sine_ratio_slope_eq_neg_cot (th : ℝ) (hth : 0 < th) (hne : sin (th + 0) ≠ 0) (hne1 : sin th ≠ 0) :
    deriv (fun d ↦ sin th / sin (th + d)) 0 = (-cos th) / sin th := by
  have hder : HasDerivAt (fun d ↦ sin th / sin (th + d)) _ 0 :=
    (hasDerivAt_const _ (sin th)).fun_div ((hasDerivAt_id' _).const_add th).sin (by positivity)
  rw [hder.deriv]
  field_simp
  ring

/-- For a degree of relaxation rho > 0, the perpendicular expansion (a⊥ − asub)/asub equals the factor Ks − (Ks − 1)·rho times the free mismatch (af − asub)/asub. -/
theorem perpendicular_expansion_with_relaxation (A B asub af rho Ks : ℝ) (hA : 0 < A) (hB : 0 < B) (hasub : 0 < asub) (haf : 0 < af)
    (hrho : 0 < rho) (eKs : Ks = 1 + 2 * B / A) :
    (Ks * af - (Ks - 1) * (asub + rho * (af - asub)) - asub) / asub = (Ks - (Ks - 1) * rho) * (af - asub) / asub := by
  subst eKs
  ring

end LatticeExpansionOfAnInalasFilm
